import Mathlib

/-!
# Algebraic steps in the Legendre expansion of the three-electron triangle integral

The three-electron triangle integral contains direction-independent, exponentially decaying one-electron factors and an integer power (at least −1) of each electron–electron distance. For radii r₁ < r₂, the power r₁₂^j expands into terms C(j,q,s) r₁^(q+2s) r₂^(j−q−2s) P_q, where P_q is the Legendre polynomial in the cosine of the angle between the position vectors. The Laplacian of r^κ P_q is r^(κ−2) P_q times the factor κ(κ+1)−q(q+1). Equating both electrons' Laplacians of r₁₂^j gives the recurrence C(j,q,s+1) = C(j,q,s)(j−2q−2s)(j−2s+1)/[(2s+2)(2q+2s+3)]. Angular integration leaves one sum over q.

All theorem variables are real: q is the Legendre order, s the radial summation index, and Jp the power j. The coefficients for j = 1 are c0 = C(1,q,0) = −1/(2q−1) and c1 = C(1,q,1) = 1/(2q+3). Aa stands for 2q+1 in the remainder estimate of the angular sum for r₁₂r₁₃/r₂₃.
-/

open Real

namespace AlgebraicStepsInTheLegendreExpansion

/-- For the inner electron's radial power κ = q + 2s + 2, the Laplacian factor κ(κ+1) − q(q+1) equals (2s + 2)(2q + 2s + 3). -/
theorem inner_electron_laplacian_factor (q s : ℝ) :
    (q + 2 * s + 2) * (q + 2 * s + 3) - q * (q + 1) = (2 * s + 2) * (2 * q + 2 * s + 3) := by
  ring

/-- For a positive distance power Jp and the outer electron's radial power κ = Jp − q − 2s, the Laplacian factor κ(κ+1) − q(q+1) equals (Jp − 2q − 2s)(Jp − 2s + 1). -/
theorem outer_electron_laplacian_factor (q s Jp : ℝ) (hJp : 0 < Jp) :
    (Jp - q - 2 * s) * (Jp - q - 2 * s + 1) - q * (q + 1) = (Jp - 2 * q - 2 * s) * (Jp - 2 * s + 1) := by
  ring

/-- Multiplying c0 = −1/(2q−1) by the recurrence ratio at j = 1 and s = 0 gives c1 = 1/(2q+3), provided the denominators are nonzero. -/
theorem recurrence_gives_second_coefficient_for_power_one (q c0 c1 : ℝ) (hne : 2 * q - 1 ≠ 0) (hne1 : 2 * q + 3 ≠ 0)
    (hne2 : (2 * 0 + 2) * (2 * q + 2 * 0 + 3) ≠ 0) (ec0 : c0 = (-1) / (2 * q - 1))
    (ec1 : c1 = 1 / (2 * q + 3)) :
    c0 * ((1 - 2 * q - 2 * 0) * (1 - 2 * 0 + 1) / ((2 * 0 + 2) * (2 * q + 2 * 0 + 3))) = c1 := by
  subst ec1 ec0
  grind

/-- For positive Aa, the difference 1/Aa³ − 1/(Aa+2)³ equals 6/[Aa²(Aa+2)²] + 8/[Aa³(Aa+2)³]. -/
theorem difference_of_inverse_cubes (Aa : ℝ) (hAa : 0 < Aa) :
    1 / Aa ^ 3 - 1 / (Aa + 2) ^ 3 = 6 / (Aa ^ 2 * (Aa + 2) ^ 2) + 8 / (Aa ^ 3 * (Aa + 2) ^ 3) := by
  field_simp
  ring

end AlgebraicStepsInTheLegendreExpansion
